import Mathlib

/-!
# Dipole approximation to the magnetic form factor of an ion

A neutron scatters magnetically from an ion with one open shell of normalised radial function R(r), in a multiplet with Landé factor gg. The wavevector transfer is Q, with magnitude Q, and x = Qr, where r is the distance from the nucleus. The spherical Bessel functions j₀, j₁ and j₂ appear in x through their explicit sine and cosine forms. The symbols ja and jb are the radial integrals ⟨j₀⟩ and ⟨j₂⟩, the averages of j₀(Qr) and j₂(Qr) with weight R²r².

In the dipole approximation, the Fourier component at Q of the ion's magnetisation density, taken perpendicular to Q, is −μ_B J_⊥ times the sum of a spin term 2(gg − 1)ja and an orbital term (2 − gg)(ja + jb). Here μ_B is the Bohr magneton and J_⊥ the part of the total angular momentum, in units of ħ, perpendicular to Q.
-/

open Real

namespace DipoleApproximationToTheMagneticForm

/-- For x > 0, the explicit forms of the spherical Bessel functions satisfy the recurrence 3j₁(x)/x = j₀(x) + j₂(x). -/
theorem three_j1_div_x_eq_j0_add_j2 (x : ℝ) (hx : 0 < x) :
    3 * (sin x / x ^ 2 - cos x / x) / x = sin x / x + (3 / x ^ 3 - 1 / x) * sin x - 3 * cos x / x ^ 2 := by
  ring

/-- For positive ⟨j₀⟩, ⟨j₂⟩ and Landé factor g, the spin term 2(g − 1)⟨j₀⟩ and the orbital term (2 − g)(⟨j₀⟩ + ⟨j₂⟩) add up to g times the dipole form factor ⟨j₀⟩ + ((2 − g)/g)⟨j₂⟩. -/
theorem spin_add_orbital_eq_lande_mul_form_factor (ja jb gg : ℝ) (hja : 0 < ja) (hjb : 0 < jb) (hgg : 0 < gg) :
    2 * (gg - 1) * ja + (2 - gg) * (ja + jb) = gg * (ja + (2 - gg) / gg * jb) := by
  field_simp
  ring

end DipoleApproximationToTheMagneticForm
